import Mathlib

/-!
# Diffusion-limited etching of silicon at a mask edge and under a pinhole

Silicon is etched through an opening in a thin, inert mask. Diffusion through liquid at rest sets the rate, and the etchant concentration is zero on exposed silicon.

Near a straight mask edge, the cross-section of the liquid is described by z = x + iy, with the edge at z = 0 and the mask along x < 0, y = 0. It is the image of a quadrant of the ζ-plane under z = 5b² − ζ² − 8b³/(ζ + b). Here b > 0 is the parameter that sets the size of the etched strip; b² is a length.

Under a pinhole, the cavity is a hemisphere of radius Rr, much larger than the hole. At distance r from the hole, the accumulated supply is W(r) = r²/6 + Rr³/(3r) − Rr²/2. It is the time integral of the relative etchant concentration, multiplied by a constant.
-/

open Real

namespace DiffusionLimitedEtchingOfSiliconAt

/-- The map takes ζ = b to z = 0, the position of the mask edge. -/
theorem edge_map_at_b_eq_zero (b : ℝ) (hb : 0 < b) :
    5 * b ^ 2 - b ^ 2 - 8 * b ^ 3 / (b + b) = 0 := by
  field_simp
  ring

/-- The map takes ζ = 0 to z = −3b². This is the point where the silicon surface meets the underside of the mask, at a distance 3b² behind the edge. -/
theorem edge_map_at_zero_eq_neg_undercut (b : ℝ) (hb : 0 < b) (hne : 0 + b ≠ 0) :
    5 * b ^ 2 - 0 ^ 2 - 8 * b ^ 3 / (0 + b) = (-3) * b ^ 2 := by
  field_simp
  ring

/-- The accumulated supply W is zero at the cavity wall, r = Rr. -/
theorem accumulated_supply_at_cavity_wall_eq_zero (Rr : ℝ) (hRr : 0 < Rr) :
    Rr ^ 2 / 6 + Rr ^ 3 / (3 * Rr) - Rr ^ 2 / 2 = 0 := by
  field_simp
  ring

end DiffusionLimitedEtchingOfSiliconAt
